import Mathlib

/-!
# Delay of a driven wire with a better dielectric or a better metal

A driver of constant resistance Rd charges a wire of length L and a transistor load of capacitance CL at its far end. The wire has resistance rw and capacitance cw per length. Leakage, inductance and the driver's output capacitance are neglected. The geometry is fixed, so cw is proportional to the permittivity of the wire's insulation and rw to the resistivity of its metal.

tau is the Elmore delay of the load voltage after a voltage step; its formula is taken as given. The other delays follow from cuts by the same fraction x: tauE after a cut in permittivity (cw reduced), tauR after a cut in resistivity (rw reduced), and tauW when both cw and CL are reduced, as if the load also depended on the wire's insulation.
-/

open Real

namespace DelayOfADrivenWireWith

/-- The delay is the driver resistance times the total capacitance, plus the wire resistance times the sum of half the wire capacitance and the load capacitance. -/
theorem delay_eq_driver_part_add_wire_part (Rd rw cw CL L tau : ℝ) (hRd : 0 < Rd) (hrw : 0 < rw) (hcw : 0 < cw) (hCL : 0 < CL)
    (hL : 0 < L) (etau : tau = Rd * cw * L + Rd * CL + rw * cw * L ^ 2 / 2 + rw * L * CL) :
    Rd * (cw * L + CL) + rw * L * (cw * L / 2 + CL) = tau := by
  subst etau
  ring

/-- Cutting the permittivity by the fraction x shortens the delay by x times the sum of the two terms that contain the wire capacitance. -/
theorem delay_reduction_of_permittivity_cut (Rd rw cw CL L x tau tauE : ℝ) (hRd : 0 < Rd) (hrw : 0 < rw) (hcw : 0 < cw)
    (hCL : 0 < CL) (hL : 0 < L) (hx : 0 < x)
    (etau : tau = Rd * cw * L + Rd * CL + rw * cw * L ^ 2 / 2 + rw * L * CL)
    (etauE : tauE = Rd * ((1 - x) * cw) * L + Rd * CL + rw * ((1 - x) * cw) * L ^ 2 / 2 + rw * L * CL) :
    tau - tauE = x * (Rd * cw * L + rw * cw * L ^ 2 / 2) := by
  subst etauE etau
  ring

/-- Cutting the resistivity by the fraction x shortens the delay by x times the sum of the two terms that contain the wire resistance. -/
theorem delay_reduction_of_resistivity_cut (Rd rw cw CL L x tau tauR : ℝ) (hRd : 0 < Rd) (hrw : 0 < rw) (hcw : 0 < cw)
    (hCL : 0 < CL) (hL : 0 < L) (hx : 0 < x)
    (etau : tau = Rd * cw * L + Rd * CL + rw * cw * L ^ 2 / 2 + rw * L * CL)
    (etauR : tauR = Rd * cw * L + Rd * CL + (1 - x) * rw * cw * L ^ 2 / 2 + (1 - x) * rw * L * CL) :
    tau - tauR = x * (rw * cw * L ^ 2 / 2 + rw * L * CL) := by
  subst etauR etau
  ring

/-- The delay after the resistivity cut minus the delay after the permittivity cut is x · L · (Rd · cw − rw · CL). -/
theorem resistivity_cut_delay_sub_permittivity_cut_delay (Rd rw cw CL L x tauE tauR : ℝ) (hRd : 0 < Rd) (hrw : 0 < rw) (hcw : 0 < cw)
    (hCL : 0 < CL) (hL : 0 < L) (hx : 0 < x)
    (etauE : tauE = Rd * ((1 - x) * cw) * L + Rd * CL + rw * ((1 - x) * cw) * L ^ 2 / 2 + rw * L * CL)
    (etauR : tauR = Rd * cw * L + Rd * CL + (1 - x) * rw * cw * L ^ 2 / 2 + (1 - x) * rw * L * CL) :
    tauR - tauE = x * L * (Rd * cw - rw * CL) := by
  subst etauR etauE
  ring

/-- If the wire capacitance and the load capacitance are both reduced by the fraction x, the delay falls by the fraction x. -/
theorem delay_reduction_when_load_is_also_cut (Rd rw cw CL L x tau tauW : ℝ) (hRd : 0 < Rd) (hrw : 0 < rw) (hcw : 0 < cw)
    (hCL : 0 < CL) (hL : 0 < L) (hx : 0 < x)
    (etau : tau = Rd * cw * L + Rd * CL + rw * cw * L ^ 2 / 2 + rw * L * CL)
    (etauW : tauW = (1 - x) * Rd * (cw * L + CL) + (1 - x) * rw * L * (cw * L / 2 + CL)) :
    tau - tauW = x * tau := by
  subst etauW etau
  ring

/-- The delay after the resistivity cut exceeds the delay with both capacitances reduced by x times the driver resistance times the total capacitance. -/
theorem resistivity_cut_delay_sub_all_capacitance_cut_delay (Rd rw cw CL L x tauR tauW : ℝ) (hRd : 0 < Rd) (hrw : 0 < rw) (hcw : 0 < cw)
    (hCL : 0 < CL) (hL : 0 < L) (hx : 0 < x)
    (etauR : tauR = Rd * cw * L + Rd * CL + (1 - x) * rw * cw * L ^ 2 / 2 + (1 - x) * rw * L * CL)
    (etauW : tauW = (1 - x) * Rd * (cw * L + CL) + (1 - x) * rw * L * (cw * L / 2 + CL)) :
    tauR - tauW = x * Rd * (cw * L + CL) := by
  subst etauW etauR
  ring

/-- Reducing the load capacitance along with the wire capacitance gives a delay that is shorter than the one after the permittivity cut by x · CL times the total resistance of driver and wire. -/
theorem permittivity_benefit_overstated_by_cutting_load (Rd rw cw CL L x tauE tauW : ℝ) (hRd : 0 < Rd) (hrw : 0 < rw) (hcw : 0 < cw)
    (hCL : 0 < CL) (hL : 0 < L) (hx : 0 < x)
    (etauE : tauE = Rd * ((1 - x) * cw) * L + Rd * CL + rw * ((1 - x) * cw) * L ^ 2 / 2 + rw * L * CL)
    (etauW : tauW = (1 - x) * Rd * (cw * L + CL) + (1 - x) * rw * L * (cw * L / 2 + CL)) :
    tauE - tauW = x * CL * (Rd + rw * L) := by
  subst etauW etauE
  ring

end DelayOfADrivenWireWith
